import Mathlib

/-!
# Oxygen vacancies in SiO₂: six exchanging sites and two inequivalent sites

SiO₂ contains neutral, non-interacting oxygen vacancies. In O₂ gas at pressure p, a molecule fills each pair of vacant sites at the rate a·p, and each pair of occupied sites is emptied at the rate b. Starting from a perfect oxide, the number n of vacancies stays even. For six oxygen sites its stationary weights are C(6,n)·zⁿ, with z = (b/(a·p))^(1/2) and q = (1 − z)/(1 + z).

The oxide in O₂ gas is also compared with the oxide in equilibrium with crystalline silicon, at the same temperature T. For two inequivalent sites, f1 and f2 are the free energies of taking an oxygen atom out of the site, not counting that of the removed atom. The oxygen chemical potential per atom is m1 in the gas state and m2 in the silicon state. All four are divided by kT. A dilute vacancy at site i has the probability exp(−fi − m).
-/

open Real

namespace OxygenVacanciesInSioSixExchanging

/-- For six oxygen sites with an even number of vacancies, the mean vacant fraction computed from the stationary weights equals z/(1 + z) · (1 − q⁵)/(1 + q⁶). -/
theorem mean_vacancy_fraction_six_sites (z q : ℝ) (hz : 0 < z) (hne : 1 + q ^ 6 ≠ 0) (eq : q = (1 - z) / (1 + z)) :
    (30 * z ^ 2 + 60 * z ^ 4 + 6 * z ^ 6) / (6 * (1 + 15 * z ^ 2 + 15 * z ^ 4 + z ^ 6)) = z / (1 + z) * (1 - q ^ 5) / (1 + q ^ 6) := by
  subst eq
  field_simp
  ring

/-- The sum of the dilute vacancy probabilities of two inequivalent sites is exp(m1 − m2) times as large in the silicon state as in the gas state, whatever the two removal free energies are. -/
theorem vacancy_probability_sum_ratio_two_sites (f1 f2 m1 m2 : ℝ) :
    (exp ((-f1) - m2) + exp ((-f2) - m2)) / (exp ((-f1) - m1) + exp ((-f2) - m1)) = exp (m1 - m2) := by
  simp only [Real.exp_add, Real.exp_sub, Real.exp_neg]
  field_simp

end OxygenVacanciesInSioSixExchanging
